import Mathlib

/-!
# Sheet current and tapered seed in a blind via during electroplating

A blind cylindrical via of depth L and diameter d is electroplated in a steady state. A thin conducting seed covers its wall and floor, is contacted at the mouth and has an insulating liner behind it. Current of uniform density j enters the seed from the electrolyte. The coordinate z runs down the wall from the mouth (z = 0) to the floor (z = L). The sheet current density on the wall, which is the current per unit width counted positive towards the floor, is −j(L − z + d/4).

For a wall seed that thins linearly with depth, k is the fraction of the mouth thickness lost at the floor, and u = z/L is the relative depth. The local thickness divided by the mouth thickness is then 1 − ku, and 1 − u is the fraction of the wall lying deeper than u.
-/

open Real

namespace SheetCurrentAndTaperedSeedIn

/-- The derivative of the wall's sheet current density with respect to the depth z equals the current density j that enters from the electrolyte. -/
theorem deriv_wall_sheet_current_eq_plating_current_density (j L d z : ℝ) (hj : 0 < j) (hL : 0 < L) (hd : 0 < d) (hz : 0 < z) :
    deriv (fun z ↦ (-j) * (L - z + d / 4)) z = j := by
  have hder : HasDerivAt (fun z ↦ (-j) * (L - z + d / 4)) _ z :=
    (((hasDerivAt_id' _).const_sub L).add_const (d / 4)).const_mul (-j)
  rw [hder.deriv]
  ring

/-- The fraction of the wall lying deeper than u, divided by the relative seed thickness at u, is the sum of the constant 1/k and a term inversely proportional to that relative thickness, with coefficient 1 − 1/k. -/
theorem deeper_wall_fraction_div_relative_thickness_decomposition (k u : ℝ) (hk : 0 < k) (hu : 0 < u) (hne : 1 - k * u ≠ 0) :
    (1 - u) / (1 - k * u) = 1 / k + (1 - 1 / k) / (1 - k * u) := by
  grind

end SheetCurrentAndTaperedSeedIn
